import Mathlib

/-!
# Temperature derivatives of the contact and bulk densities in two model fluids

A classical one-component fluid has temperature tt and chemical potential ch, both taken positive. Units make Boltzmann's constant 1 and the inverse cube of the thermal wavelength tt^(3/2). The thermal susceptibility is the derivative of the density with respect to tt at fixed ch; all derivatives below are of this kind.

Two relations motivate the theorems and are not proved here. At a hard wall the contact density is the bulk pressure divided by tt, and the temperature derivative of the pressure is the bulk entropy per volume. In the bulk, the thermal susceptibility is the density times (−α + S₀σ/tt), with thermal expansion coefficient α, fluctuation factor S₀ and entropy per particle σ.

The theorems treat explicit examples: pp is the model pressure tt^(5/2)·exp(ch/tt)·(1 + exp(ch/tt)/4), and rid is the ideal-gas density tt^(3/2)·exp(ch/tt).
-/

open Real

namespace TemperatureDerivativesOfTheContactAnd

/-- For the model pressure pp, the temperature derivative of pp/tt, the hard-wall contact density, at fixed chemical potential equals (∂pp/∂tt − pp/tt)/tt. -/
theorem deriv_model_pressure_div_temperature (ch tt pp : ℝ) (hch : 0 < ch) (htt : 0 < tt)
    (epp : pp = (√tt) ^ 5 * exp (ch / tt) * (1 + exp (ch / tt) / 4)) :
    deriv (fun tt ↦ (√tt) ^ 5 * exp (ch / tt) * (1 + exp (ch / tt) / 4) / tt) tt = (deriv (fun tt ↦ (√tt) ^ 5 * exp (ch / tt) * (1 + exp (ch / tt) / 4)) tt - pp / tt) / tt := by
  subst epp
  have hder1 : HasDerivAt (fun tt ↦ (√tt) ^ 5 * exp (ch / tt) * (1 + exp (ch / tt) / 4) / tt) _ tt :=
    (((((hasDerivAt_id' _).sqrt (by positivity)).fun_pow 5).fun_mul ((hasDerivAt_const _ ch).fun_div (hasDerivAt_id' _) (by positivity)).exp).fun_mul ((((hasDerivAt_const _ ch).fun_div (hasDerivAt_id' _) (by positivity)).exp.div_const 4).const_add 1)).fun_div (hasDerivAt_id' _) (by positivity)
  have hder2 : HasDerivAt (fun tt ↦ (√tt) ^ 5 * exp (ch / tt) * (1 + exp (ch / tt) / 4)) _ tt :=
    ((((hasDerivAt_id' _).sqrt (by positivity)).fun_pow 5).fun_mul ((hasDerivAt_const _ ch).fun_div (hasDerivAt_id' _) (by positivity)).exp).fun_mul ((((hasDerivAt_const _ ch).fun_div (hasDerivAt_id' _) (by positivity)).exp.div_const 4).const_add 1)
  rw [hder1.deriv, hder2.deriv]
  field_simp

/-- At fixed chemical potential, the temperature derivative of the ideal-gas density rid equals rid·(−1/tt + (5/2 − ch/tt)/tt). This has the form rid·(−α + S₀σ/tt) with α = 1/tt, S₀ = 1 and σ = 5/2 − ch/tt. -/
theorem deriv_ideal_gas_density_temperature (ch tt rid : ℝ) (hch : 0 < ch) (htt : 0 < tt) (erid : rid = (√tt) ^ 3 * exp (ch / tt)) :
    deriv (fun tt ↦ (√tt) ^ 3 * exp (ch / tt)) tt = rid * ((-1) / tt + (5 / 2 - ch / tt) / tt) := by
  subst erid
  have hder : HasDerivAt (fun tt ↦ (√tt) ^ 3 * exp (ch / tt)) _ tt :=
    (((hasDerivAt_id' _).sqrt (by positivity)).fun_pow 3).fun_mul ((hasDerivAt_const _ ch).fun_div (hasDerivAt_id' _) (by positivity)).exp
  rw [hder.deriv]
  grind

end TemperatureDerivativesOfTheContactAnd
